import Mathlib

/-!
# Node charging and spacer capacitance in fin transistors

A driver transistor charges a node that includes the gate of a second transistor. The driver is a resistance Rr from the supply voltage Vs to the node of capacitance Cc; v is the node voltage at time t, starting from zero.

Three plate pairs of capacitance C1 each touch the node, now at voltage Vg. The facing plates are at V1 (driven source), V2 − m·Vg (driven drain) and V3 (driver's gate).

Both transistors have nf fins and spacer length s. Per fin, the capacitance is Cg + a/s and the resistance R0 + r·s; the wire adds Cw in total. For delay (C₀ + a/s)(R0 + r·s), the best length is taken as √(a·R0/(r·C₀)).

In a lined air spacer, tt is the total liner thickness within s, kk the liner's relative permittivity and ee the permittivity of air.
-/

open Real

namespace NodeChargingAndSpacerCapacitanceIn

/-- The node voltage Vs·(1 − exp(−t/(Rr·Cc))) satisfies the charging equation: Rr·Cc times its time derivative equals the supply voltage minus the node voltage. -/
theorem exponential_charging_satisfies_rc_equation (Rr Cc t Vs v : ℝ) (hRr : 0 < Rr) (hCc : 0 < Cc) (ht : 0 < t) (hVs : 0 < Vs)
    (ev : v = Vs * (1 - exp ((-t) / (Rr * Cc)))) :
    Rr * Cc * deriv (fun t ↦ Vs * (1 - exp ((-t) / (Rr * Cc)))) t = Vs - v := by
  subst ev
  have hder : HasDerivAt (fun t ↦ Vs * (1 - exp ((-t) / (Rr * Cc)))) _ t :=
    (((hasDerivAt_id' _).fun_neg.div_const (Rr * Cc)).exp.const_sub 1).const_mul Vs
  rw [hder.deriv]
  field_simp
  ring

/-- The derivative of the charge on the node's three plates with respect to the node voltage Vg is (3 + m)·C1, when the driven drain's potential is V2 − m·Vg. -/
theorem deriv_plate_charge_eq_three_add_m_mul_capacitance (C1 Vg V1 V2 V3 m : ℝ) (hC1 : 0 < C1) (hVg : 0 < Vg) (hV1 : 0 < V1) (hV2 : 0 < V2)
    (hV3 : 0 < V3) (hm : 0 < m) :
    deriv (fun Vg ↦ C1 * (Vg - V1) + C1 * (Vg - (V2 - m * Vg)) + C1 * (Vg - V3)) Vg = (3 + m) * C1 := by
  have hder : HasDerivAt (fun Vg ↦ C1 * (Vg - V1) + C1 * (Vg - (V2 - m * Vg)) + C1 * (Vg - V3)) _ Vg :=
    ((((hasDerivAt_id' _).sub_const V1).const_mul C1).fun_add (((hasDerivAt_id' _).fun_sub (((hasDerivAt_id' _).const_mul m).const_sub V2)).const_mul C1)).fun_add (((hasDerivAt_id' _).sub_const V3).const_mul C1)
  rw [hder.deriv]
  ring

/-- The formula for the best spacer length gives the same value with the totals for nf parallel fins as with the values per fin, if the wire capacitance is shared out equally among the fins. -/
theorem best_spacer_length_per_transistor_eq_per_fin (a r R0 nf Cg Cw : ℝ) (ha : 0 < a) (hr : 0 < r) (hR0 : 0 < R0) (hnf : 0 < nf)
    (hCg : 0 < Cg) (hCw : 0 < Cw) :
    √(nf * a * (R0 / nf) / (r / nf * (nf * Cg + Cw))) = √(a * R0 / (r * (Cg + Cw / nf))) := by
  field_simp

/-- The capacitance per area of an air layer of thickness s − tt in series with liners of total thickness tt equals that of a pure air gap of thickness s − tt·(1 − 1/kk). -/
theorem lined_air_gap_capacitance_eq_equivalent_air_gap (s tt kk ee : ℝ) (hs : 0 < s) (htt : 0 < tt) (hkk : 0 < kk) (hee : 0 < ee)
    (hne : (s - tt) / ee + tt / (kk * ee) ≠ 0) (hne1 : s - tt * (1 - 1 / kk) ≠ 0) :
    1 / ((s - tt) / ee + tt / (kk * ee)) = ee / (s - tt * (1 - 1 / kk)) := by
  field_simp
  ring

end NodeChargingAndSpacerCapacitanceIn
